import Mathlib

/-!
# Gas flow through a long tube: BGK path solution, viscous slip and Knudsen interpolation

A gas flows steadily and isothermally through a long round tube with diffusely reflecting walls. Collisions follow the Bhatnagar–Gross–Krook (BGK) model with frequency ps/hs. Knudsen's interpolation for the flow rate is adopted, not derived.

Rs is the tube radius, rs the radial coordinate, hs the viscosity, ps the pressure, gs the magnitude of the axial pressure gradient, and vs = √(2kT/m) the thermal speed for temperature T and molecular mass m. ss is the dimensionless viscous slip coefficient. D = ps·Rs/(hs·vs) is the rarefaction parameter, taken at the mean pressure in the interpolation. In the cross-section, s is the distance back to the wall along a molecule's path, in units of Rs, and cc is the transverse molecular speed, in units of vs. The reduced flow rate is vs·(mass flow rate)/(π·Rs³·gs); gz is its free molecular value, and bs is the coefficient in the denominator of Knudsen's interpolation.
-/

open Real

namespace GasFlowThroughALongTube

/-- Along a molecule's path from the wall, the function (1 − exp(−D·s/cc))/D satisfies the linearized BGK equation without its gas velocity term. -/
theorem path_term_satisfies_bgk_equation_without_gas_velocity (s cc D : ℝ) (hs : 0 < s) (hcc : 0 < cc) (hD : 0 < D) :
    cc * deriv (fun s ↦ (1 - exp ((-D) * s / cc)) / D) s + D * (1 - exp ((-D) * s / cc)) / D = 1 := by
  have hder : HasDerivAt (fun s ↦ (1 - exp ((-D) * s / cc)) / D) _ s :=
    ((((hasDerivAt_id' _).const_mul (-D)).div_const cc).exp.const_sub 1).div_const D
  rw [hder.deriv]
  field_simp
  ring

/-- At the tube wall, the parabolic velocity profile with its constant slip term satisfies the viscous slip condition: the gas velocity equals −ss·hs·vs/ps times the radial derivative of the velocity. -/
theorem tube_velocity_profile_satisfies_slip_condition (Rs hs ps vs ss gs : ℝ) (hRs : 0 < Rs) (hhs : 0 < hs) (hps : 0 < ps) (hvs : 0 < vs)
    (hss : 0 < ss) (hgs : 0 < gs) :
    gs * ((Rs ^ 2 - Rs ^ 2) / (4 * hs) + ss * vs * Rs / (2 * ps)) = (-ss) * hs * vs / ps * deriv (fun rs ↦ gs * ((Rs ^ 2 - rs ^ 2) / (4 * hs) + ss * vs * Rs / (2 * ps))) Rs := by
  have hder : HasDerivAt (fun rs ↦ gs * ((Rs ^ 2 - rs ^ 2) / (4 * hs) + ss * vs * Rs / (2 * ps))) _ Rs :=
    (((((hasDerivAt_id' _).fun_pow 2).const_sub (Rs ^ 2)).div_const (4 * hs)).add_const (ss * vs * Rs / (2 * ps))).const_mul gs
  rw [hder.deriv]
  field_simp
  ring

/-- This is the derivative of the reduced flow rate in Knudsen's interpolation with respect to the rarefaction parameter D. It is the viscous slope 1/4 minus a term proportional to (bs − 1)·gz. -/
theorem deriv_knudsen_interpolated_flow_rate (D bs gz : ℝ) (hD : 0 < D) (hbs : 0 < bs) (hgz : 0 < gz) :
    deriv (fun D ↦ D / 4 + gz * (1 + 2 * √2 * D) / (1 + 2 * √2 * bs * D)) D = 1 / 4 - 2 * √2 * (bs - 1) * gz / (1 + 2 * √2 * bs * D) ^ 2 := by
  have hder : HasDerivAt (fun D ↦ D / 4 + gz * (1 + 2 * √2 * D) / (1 + 2 * √2 * bs * D)) _ D :=
    ((hasDerivAt_id' _).div_const 4).fun_add (((((hasDerivAt_id' _).const_mul (2 * √2)).const_add 1).const_mul gz).fun_div (((hasDerivAt_id' _).const_mul (2 * √2 * bs)).const_add 1) (by positivity))
  rw [hder.deriv]
  ring

end GasFlowThroughALongTube
